import Mathlib

/-!
# On-off ratio of a ferroelectric Schottky diode

A metal, a thin screening layer and a fully depleted ferroelectric film form a diode with thermionic emission. Reversing the polarisation P switches the barrier between Φ₀ − eΔ (on) and Φ₀ + eΔ (off).

In the current slope, v = eV/kT for bias V, and the barrier divided by kT is b − a·v. The current is in units of A*T², with A* the Richardson constant.

In the terminal ratio, x = eΔ/kT, and g is the series resistance divided by the junction resistance at barrier Φ₀. `ratio` is the low-bias on-off current ratio.

In the temperature slope, u = 1/kT, a = Φ₀ and b = eΔ. The series-limited ratio is u·exp((a + b)u) up to a constant factor.

In the thickness sensitivity, y is the screening layer's thickness, a = eP/(ε₀εᵢkT) and b = ε_f/(εᵢL), with layer and film permittivities εᵢ, ε_f and film thickness L.
-/

open Real

namespace OnOffRatioOfAFerroelectric

/-- For a barrier that falls linearly with bias, the slope of the reduced current at zero bias is exp(−b). It does not depend on the rate a at which the barrier falls. -/
theorem thermionic_current_slope_at_zero_bias (a b : ℝ) (ha : 0 < a) (hb : 0 < b) :
    deriv (fun v ↦ exp ((-b) + a * v) * (exp v - 1)) 0 = exp (-b) := by
  have hder : HasDerivAt (fun v ↦ exp ((-b) + a * v) * (exp v - 1)) _ 0 :=
    (((hasDerivAt_id' _).const_mul a).const_add (-b)).exp.fun_mul ((hasDerivAt_id' _).exp.sub_const 1)
  rw [hder.deriv]
  norm_num

/-- The on-off ratio at the terminals, (g + eˣ)/(g + e⁻ˣ), exceeds one by 2 sinh x/(g + e⁻ˣ). -/
theorem terminal_ratio_eq_one_add_sinh_term (x g ratio : ℝ) (hx : 0 < x) (hg : 0 < g) (eratio : ratio = (g + exp x) / (g + exp (-x))) :
    ratio = 1 + 2 * sinh x / (g + exp (-x)) := by
  subst eratio
  simp only [Real.sinh_eq, Real.cosh_eq, Real.tanh_eq_sinh_div_cosh]
  field_simp
  ring

/-- The logarithm of the series-limited on-off ratio, plotted against 1/kT, has the slope Φ₀ + eΔ + kT. -/
theorem series_limited_log_ratio_slope_in_inverse_temperature (a b u : ℝ) (ha : 0 < a) (hb : 0 < b) (hu : 0 < u) :
    deriv (fun u ↦ log (u * exp ((a + b) * u))) u = a + b + 1 / u := by
  have hder : HasDerivAt (fun u ↦ log (u * exp ((a + b) * u))) _ u :=
    ((hasDerivAt_id' _).fun_mul ((hasDerivAt_id' _).const_mul (a + b)).exp).log (by positivity)
  rw [hder.deriv]
  field_simp
  ring

/-- The logarithm of the junction's on-off ratio is 2ay/(1 + by). Its derivative with respect to the logarithm of the screening layer's thickness y is 2ay/(1 + by)². -/
theorem log_junction_ratio_sensitivity_to_layer_thickness (a b y : ℝ) (ha : 0 < a) (hb : 0 < b) (hy : 0 < y) :
    y * deriv (fun y ↦ 2 * a * y / (1 + b * y)) y = 2 * a * y / (1 + b * y) ^ 2 := by
  have hder : HasDerivAt (fun y ↦ 2 * a * y / (1 + b * y)) _ y :=
    ((hasDerivAt_id' _).const_mul (2 * a)).fun_div (((hasDerivAt_id' _).const_mul b).const_add 1) (by positivity)
  rw [hder.deriv]
  ring

end OnOffRatioOfAFerroelectric
